import Mathlib

/-!
# Energy transfer and the leading correction to the linear Sigmund sputtering yield

An ion of mass m1, speed vel and kinetic energy Es strikes a solid with atoms of mass m2. Collisions are classical, nonrelativistic, elastic and binary, with the struck atom at rest; chi is the centre-of-mass scattering angle, and gs = 4·m1·m2/(m1 + m2)² is the mass factor. The sputtering model assumes a linear cascade, the cross-section dσ = C₀ dT/T for energy transfer T (the same constant C₀ for ion and atoms), an isotropic flux and a planar surface barrier of height Us. The dimensionless factor als is the ratio of primary recoil creation per unit depth near the surface to that per unit ion path. For gs·Es > Us, the model's yield (atoms ejected per ion), taken as given here, is the linear term 3·als·gs·Es/(4π²·Us), plus the constant −als/4, plus terms that vanish as gs·Es/Us grows. All variables are positive.
-/

open Real

namespace EnergyTransferAndTheLeadingCorrection

/-- The kinetic energy of a target atom recoiling with speed 2·m1·vel/(m1 + m2)·sin(chi/2) equals the mass factor 4·m1·m2/(m1 + m2)² times the ion's kinetic energy m1·vel²/2 times sin²(chi/2). -/
theorem recoil_energy_eq_mass_factor_mul_ion_energy_mul_sin_sq (m1 m2 vel chi : ℝ) (hm1 : 0 < m1) (hm2 : 0 < m2) (hvel : 0 < vel) (hchi : 0 < chi) :
    m2 * (2 * m1 * vel / (m1 + m2) * sin (chi / 2)) ^ 2 / 2 = 4 * m1 * m2 / (m1 + m2) ^ 2 * (m1 * vel ^ 2 / 2) * (sin (chi / 2)) ^ 2 := by
  field_simp
  ring

/-- The constant term −als/4 of the sputtering yield, divided by the linear term 3·als·gs·Es/(4π²·Us), equals −π²·Us/(3·gs·Es). -/
theorem constant_yield_term_relative_to_linear_term (Us Es gs als : ℝ) (hUs : 0 < Us) (hEs : 0 < Es) (hgs : 0 < gs) (hals : 0 < als) :
    (-als) / 4 / (3 * als * gs * Es / (4 * π ^ 2 * Us)) = (-π ^ 2) * Us / (3 * gs * Es) := by
  field_simp

end EnergyTransferAndTheLeadingCorrection
